import Mathlib

/-!
# Grain-boundary barriers and the Levinson law in a polysilicon channel

Electrons in a polysilicon channel cross grain boundaries, each holding a fixed sheet charge −qx·Qx (qx: elementary charge; Qx: traps per area). The gate acts as a uniform positive charge density qx·nx; nx is the electron density in the neutral grain, ex the absolute permittivity. In the one-dimensional depletion approximation, a depleted zone of width w gives the barrier energy qx²·nx·w²/(2·ex). The zero-bias barrier is Ex = qx²·Qx²/(8·ex·nx). With voltage Ux across one boundary and qx·Ux < 4·Ex, the widths are Qx/(2·nx) ± ex·Ux/(qx·Qx) (plus: drain side; minus: source side). Thermionic emission over a barrier E gives the flux nx·vx·exp(−E/th), with thermal energy th = kT and vx = √(kT/(2πm)) for band mass m. The linear-region current follows the Levinson law I = Kx·V·exp(−V0x/V), where V is the gate overdrive and rx = 1/V. The prefactor Kx and the voltage V0x = V·Ex/th are independent of V.
-/

open Real

namespace GrainBoundaryBarriersAndTheLevinson

/-- For the depleted widths Qx/(2·nx) ± ex·Ux/(qx·Qx), the barrier seen from the drain side exceeds the barrier seen from the source side by qx·Ux. -/
theorem barrier_difference_eq_charge_mul_voltage (qx nx ex Qx Ux : ℝ) (hqx : 0 < qx) (hnx : 0 < nx) (hex : 0 < ex) (hQx : 0 < Qx)
    (hUx : 0 < Ux) :
    qx ^ 2 * nx / (2 * ex) * ((Qx / (2 * nx) + ex * Ux / (qx * Qx)) ^ 2 - (Qx / (2 * nx) - ex * Ux / (qx * Qx)) ^ 2) = qx * Ux := by
  field_simp
  ring

/-- The barrier seen from the drain side equals Ex + qx·Ux/2 + (qx·Ux)²/(16·Ex), where Ex stands for the zero-bias barrier qx²·Qx²/(8·ex·nx). -/
theorem drain_side_barrier_expansion (qx nx ex Qx Ux : ℝ) (hqx : 0 < qx) (hnx : 0 < nx) (hex : 0 < ex) (hQx : 0 < Qx)
    (hUx : 0 < Ux) :
    qx ^ 2 * nx / (2 * ex) * (Qx / (2 * nx) + ex * Ux / (qx * Qx)) ^ 2 = qx ^ 2 * Qx ^ 2 / (8 * ex * nx) + qx * Ux / 2 + (qx * Ux) ^ 2 / (16 * (qx ^ 2 * Qx ^ 2 / (8 * ex * nx))) := by
  field_simp
  ring

/-- The barrier seen from the source side equals Ex·(1 − qx·Ux/(4·Ex))², where Ex stands for the zero-bias barrier qx²·Qx²/(8·ex·nx). -/
theorem source_side_barrier_factored (qx nx ex Qx Ux : ℝ) (hqx : 0 < qx) (hnx : 0 < nx) (hex : 0 < ex) (hQx : 0 < Qx)
    (hUx : 0 < Ux) :
    qx ^ 2 * nx / (2 * ex) * (Qx / (2 * nx) - ex * Ux / (qx * Qx)) ^ 2 = qx ^ 2 * Qx ^ 2 / (8 * ex * nx) * (1 - qx * Ux / (4 * (qx ^ 2 * Qx ^ 2 / (8 * ex * nx)))) ^ 2 := by
  field_simp
  ring

/-- Take the net current density as qx times the difference of the thermionic fluxes over the source-side and drain-side barriers Ex·(1 ∓ qx·Ux/(4·Ex))². Its derivative with respect to Ux at Ux = 0 is (qx²·nx·vx/th)·exp(−Ex/th). -/
theorem zero_bias_conductance_per_area (qx nx th vx Ex : ℝ) (hqx : 0 < qx) (hnx : 0 < nx) (hth : 0 < th) (hvx : 0 < vx)
    (hEx : 0 < Ex) :
    deriv (fun Ux ↦ qx * nx * vx * (exp ((-Ex) * (1 - qx * Ux / (4 * Ex)) ^ 2 / th) - exp ((-Ex) * (1 + qx * Ux / (4 * Ex)) ^ 2 / th))) 0 = qx ^ 2 * nx * vx / th * exp ((-Ex) / th) := by
  have hder : HasDerivAt (fun Ux ↦ qx * nx * vx * (exp ((-Ex) * (1 - qx * Ux / (4 * Ex)) ^ 2 / th) - exp ((-Ex) * (1 + qx * Ux / (4 * Ex)) ^ 2 / th))) _ 0 :=
    ((((((((hasDerivAt_id' _).const_mul qx).div_const (4 * Ex)).const_sub 1).fun_pow 2).const_mul (-Ex)).div_const th).exp.fun_sub (((((((hasDerivAt_id' _).const_mul qx).div_const (4 * Ex)).const_add 1).fun_pow 2).const_mul (-Ex)).div_const th).exp).const_mul (qx * nx * vx)
  rw [hder.deriv]
  grind

/-- For a current I obeying the Levinson law, the derivative of ln(I/V) with respect to the inverse overdrive rx = 1/V equals −V0x at every positive rx. -/
theorem levinson_plot_slope (Kx rx V0x : ℝ) (hKx : 0 < Kx) (hrx : 0 < rx) (hV0x : 0 < V0x) :
    deriv (fun rx ↦ log (Kx * (1 / rx) * exp ((-V0x) / (1 / rx)) * rx)) rx = -V0x := by
  have hder : HasDerivAt (fun rx ↦ log (Kx * (1 / rx) * exp ((-V0x) / (1 / rx)) * rx)) _ rx :=
    (((((hasDerivAt_const _ 1).fun_div (hasDerivAt_id' _) (by positivity)).const_mul Kx).fun_mul ((hasDerivAt_const _ (-V0x)).fun_div ((hasDerivAt_const _ 1).fun_div (hasDerivAt_id' _) (by positivity)) (by positivity)).exp).fun_mul (hasDerivAt_id' _)).log (by positivity)
  rw [hder.deriv]
  field_simp
  ring

end GrainBoundaryBarriersAndTheLevinson
